import Mathlib

/-!
# Leading irrelevant operators at the Kondo strong-coupling fixed point

At the strong-coupling fixed point of the spin-1/2 Kondo model, site 0 of the Wilson chain forms a singlet with the impurity. The leading perturbation, treated in first order, is δH = w₁O₁ + w₂O₂, where O₁ is the hopping between sites 1 and 2 and O₂ = (n₁ − 1)², with n₁ the occupation of site 1. Their Fermi-sea averages are taken as given.

Symbols: x1 = w₁; x2 = w₂; t1 is the unperturbed hopping between sites 1 and 2; rr = ρ is the Fermi-level density of states per spin on site 1; th = T is the temperature; kk = k_B; mm = μ is the chemical potential; Bf = B is the magnetic field; gm = gμ_B; hh = h = gμ_B·B/2; Dd = D is the hopping scale setting the band width; tk = T_K is the Kondo temperature. The variables are assumed positive.
-/

open Real

namespace LeadingIrrelevantOperatorsAtTheKondo

/-- The sum of w₁(2ρ/t₁)[(μ + h)²/2 + (μ − h)²/2 + 2π²(k_B·T)²/6] and 2w₂ρ²(μ + h)(μ − h), the two contributions to ⟨δH⟩ without constants, equals −a[μ² + h² + π²(k_B·T)²/3] + b(μ² − h²). Here a = −2ρw₁/t₁, b = 2ρ²w₂ and h = gμ_B·B/2. -/
theorem average_perturbation_in_terms_of_a_and_b (th mm rr t1 x1 x2 kk gm Bf hh : ℝ) (hth : 0 < th) (hmm : 0 < mm) (hrr : 0 < rr)
    (ht1 : 0 < t1) (hx1 : 0 < x1) (hx2 : 0 < x2) (hkk : 0 < kk) (hgm : 0 < gm) (hBf : 0 < Bf)
    (ehh : hh = gm * Bf / 2) :
    x1 * (2 * rr / t1) * ((mm + hh) ^ 2 / 2 + (mm - hh) ^ 2 / 2 + 2 * π ^ 2 * (kk * th) ^ 2 / 6) + 2 * x2 * rr ^ 2 * (mm + hh) * (mm - hh) = (-((-2) * rr * x1 / t1)) * (mm ^ 2 + (gm * Bf / 2) ^ 2 + π ^ 2 * (kk * th) ^ 2 / 3) + 2 * rr ^ 2 * x2 * (mm ^ 2 - (gm * Bf / 2) ^ 2) := by
  subst ehh
  ring

/-- With ρ = 1/(πD) and w₂ = π²D²/(8k_B·T_K), the coefficient b = 2ρ²w₂ equals 1/(4k_B·T_K). -/
theorem coefficient_b_in_terms_of_kondo_temperature (kk Dd tk : ℝ) (hkk : 0 < kk) (hDd : 0 < Dd) (htk : 0 < tk) :
    2 * (1 / (π * Dd)) ^ 2 * π ^ 2 * Dd ^ 2 / (8 * kk * tk) = 1 / (4 * kk * tk) := by
  field_simp
  ring

/-- With w₂ = π²D²/(8k_B·T_K), the rescaled strength of the O₂ term, w₂/D times the scale factor k_B·T/D, equals π²T/(8T_K). -/
theorem rescaled_interaction_strength_proportional_to_temperature (th kk Dd tk : ℝ) (hth : 0 < th) (hkk : 0 < kk) (hDd : 0 < Dd) (htk : 0 < tk) :
    π ^ 2 * Dd ^ 2 / (8 * kk * tk) / Dd * (kk * th / Dd) = π ^ 2 * th / (8 * tk) := by
  field_simp

end LeadingIrrelevantOperatorsAtTheKondo
